import Mathlib

/-!
# Continuum voltage profile and far-end loss of a resistive word line

A word line of a crosspoint array is held at voltage V₀ at one end and is open at the other. Its segments each have resistance r, and it feeds equal ohmic cells of resistance R connected to grounded, resistance-free bit lines. The state is stationary.

Lengths are counted in cell pitches: m is the length of the line (its number of cells), n is the distance from the source, treated as continuous, and s = √(R/r) is the decay length. In the continuum limit the voltage profile, taken here as given, is V(n)/V₀ = cosh((m − n)/s)/cosh(m/s).

The ratio y = m/s is the line length in units of the decay length. The far-end loss, the fraction of V₀ missing at the open end, is δ(y) = 1 − 1/cosh y. The profile is differentiated with respect to n, the loss with respect to y.
-/

open Real

namespace ContinuumVoltageProfileAndFarEnd

/-- For positive line length m and decay length s, the derivative of the continuum profile V(n)/V₀ with respect to the position n vanishes at the open end n = m. -/
theorem voltage_profile_has_zero_slope_at_open_end (m s : ℝ) (hm : 0 < m) (hs : 0 < s) :
    deriv (fun n ↦ cosh ((m - n) / s) / cosh (m / s)) m = 0 := by
  have hder : HasDerivAt (fun n ↦ cosh ((m - n) / s) / cosh (m / s)) _ m :=
    (((hasDerivAt_id' _).const_sub m).div_const s).cosh.div_const (cosh (m / s))
  rw [hder.deriv]
  norm_num

/-- For y > 0, the far-end loss δ = 1 − 1/cosh y satisfies y − dδ/dy = (y − tanh y) + δ·tanh y. The left side is the slope of the quadratic short-line law y²/2 minus the slope of δ. -/
theorem slope_difference_between_quadratic_law_and_far_end_loss (y : ℝ) (hy : 0 < y) :
    y - deriv (fun y ↦ 1 - 1 / cosh y) y = y - tanh y + (1 - 1 / cosh y) * tanh y := by
  have hder : HasDerivAt (fun y ↦ 1 - 1 / cosh y) _ y :=
    ((hasDerivAt_const _ 1).fun_div (hasDerivAt_id' _).cosh (by positivity)).const_sub 1
  rw [hder.deriv]
  simp only [Real.sinh_eq, Real.cosh_eq, Real.tanh_eq_sinh_div_cosh]
  field_simp
  ring

end ContinuumVoltageProfileAndFarEnd
